import Mathlib

/-!
# Electron spin coupled to ¹³C nuclei in a graphene dot: derivatives for the spectral weight and error propagation

An electron spin, initially down, couples to ¹³C nuclei, initially up: H = εS_z + Σ A_k S·I_k, with Zeeman energy ε and A_k = 2b·exp(−r_k²/ℓ²). The nuclei are uniformly spread, N within radius ℓ. Treating them as a continuum gives a band of width b and a bound state at energy −w. With λ = −ln(1−b/w), one has ε = w(1−Nλ), and the bound-state weight Z obeys 1/Z = 1+N(exp(λ)−1−λ).

Below, n is N, bb is b, and lam is the zero-field value λ₀ = 1/N. In the arctangent theorem, y = ln((b−x)/x)+1/N, and the zero-field spectral density at energy −x is 1/(Nx(y²+π²)). In the Zeeman-energy theorems, y = w−b = hf_B, where f_B is the lower edge frequency of the spin-flip oscillation's spectral line in a field, so λ = ln(1+b/y).
-/

open Real

namespace ElectronSpinCoupledToCNuclei

/-- For y > 0, the derivative of arctan(π/y)/π with respect to y is −1/(y² + π²), the negative of the Lorentzian factor in the zero-field spectral density. -/
theorem arctan_derivative_eq_neg_spectral_density_factor (y : ℝ) (hy : 0 < y) :
    deriv (fun y ↦ arctan (π / y) / π) y = (-1) / (y ^ 2 + π ^ 2) := by
  have hder : HasDerivAt (fun y ↦ arctan (π / y) / π) _ y :=
    ((hasDerivAt_const _ π).fun_div (hasDerivAt_id' _) (by positivity)).arctan.div_const π
  rw [hder.deriv]
  field_simp
  ring

/-- For λ₀ > 0, the zero-field bound-state weight Z₀ = λ₀/(exp(λ₀) − 1) has the logarithmic derivative d ln Z₀/d ln λ₀ = 1 − λ₀ − Z₀. -/
theorem zero_field_bound_state_weight_log_derivative (lam : ℝ) (hlam : 0 < lam) (hne : exp lam - 1 ≠ 0) :
    lam * deriv (fun lam ↦ log (lam / (exp lam - 1))) lam = 1 - lam - lam / (exp lam - 1) := by
  have hder : HasDerivAt (fun lam ↦ log (lam / (exp lam - 1))) _ lam :=
    ((hasDerivAt_id' _).fun_div ((hasDerivAt_id' _).exp.sub_const 1) hne).log (by positivity)
  rw [hder.deriv]
  field_simp
  ring

/-- For positive N, b and y = hf_B, the derivative of the Zeeman energy ε = (y + b)(1 − N ln(1 + b/y)) with respect to y, at fixed N and b, is 1 + N(b/y − ln(1 + b/y)). This expression is the inverse bound-state weight 1/Z in the field. -/
theorem zeeman_energy_derivative_wrt_lower_line_edge (n bb y : ℝ) (hn : 0 < n) (hbb : 0 < bb) (hy : 0 < y) :
    deriv (fun y ↦ (y + bb) * (1 - n * log (1 + bb / y))) y = 1 + n * (bb / y - log (1 + bb / y)) := by
  have hder : HasDerivAt (fun y ↦ (y + bb) * (1 - n * log (1 + bb / y))) _ y :=
    ((hasDerivAt_id' _).add_const bb).fun_mul ((((((hasDerivAt_const _ bb).fun_div (hasDerivAt_id' _) (by positivity)).const_add 1).log (by positivity)).const_mul n).const_sub 1)
  rw [hder.deriv]
  field_simp
  ring

/-- For positive N, b and y = hf_B, the derivative of the Zeeman energy ε = (y + b)(1 − Nλ) with respect to the band width b, at fixed N and y, is −(N + Nλ − 1), where λ = ln(1 + b/y). -/
theorem zeeman_energy_derivative_wrt_band_width (n bb y : ℝ) (hn : 0 < n) (hbb : 0 < bb) (hy : 0 < y) :
    deriv (fun bb ↦ (y + bb) * (1 - n * log (1 + bb / y))) bb = -(n + n * log (1 + bb / y) - 1) := by
  have hder : HasDerivAt (fun bb ↦ (y + bb) * (1 - n * log (1 + bb / y))) _ bb :=
    ((hasDerivAt_id' _).const_add y).fun_mul ((((((hasDerivAt_id' _).div_const y).const_add 1).log (by positivity)).const_mul n).const_sub 1)
  rw [hder.deriv]
  field_simp
  ring

end ElectronSpinCoupledToCNuclei
